import Mathlib

/-!
# Auger decay of an electron–hole pair density and its sensitivity to the initial density

A light pulse has filled a uniform semiconductor layer with electrons and holes of equal density. After the pulse no carriers flow into or out of the layer, nothing creates pairs, and pairs disappear by Auger recombination alone, in which a third carrier takes up the energy. The pair density then falls at a rate equal to K times its cube.

Here a is the pair density at the end of the pulse, s is the delay counted from the end of the pulse, and f is the pair density at delay s. The constant K is the Auger coefficient of the total pair loss, the sum of the coefficients for an electron and for a hole as the third carrier.
-/

open Real

namespace AugerDecayOfAnElectronHole

/-- The pair density a/√(1 + 2Ka²s) satisfies the Auger rate equation at every positive delay: its derivative with respect to the delay s is −K times its cube. -/
theorem pair_density_satisfies_auger_rate_equation (a K s f : ℝ) (ha : 0 < a) (hK : 0 < K) (hs : 0 < s)
    (ef : f = a / √(1 + 2 * K * a ^ 2 * s)) :
    deriv (fun s ↦ a / √(1 + 2 * K * a ^ 2 * s)) s = (-K) * f ^ 3 := by
  subst ef
  have hder : HasDerivAt (fun s ↦ a / √(1 + 2 * K * a ^ 2 * s)) _ s :=
    (hasDerivAt_const _ a).fun_div ((((hasDerivAt_id' _).const_mul (2 * K * a ^ 2)).const_add 1).sqrt (by positivity)) (by positivity)
  rw [hder.deriv]
  ring

/-- At a fixed positive delay s, the logarithmic derivative of the pair density a/√(1 + 2Ka²s) with respect to the initial density a, that is, its relative change per relative change of a, equals 1/(1 + 2Ka²s). -/
theorem sensitivity_to_initial_density (a K s : ℝ) (ha : 0 < a) (hK : 0 < K) (hs : 0 < s) :
    a * deriv (fun a ↦ log (a / √(1 + 2 * K * a ^ 2 * s))) a = 1 / (1 + 2 * K * a ^ 2 * s) := by
  have hder : HasDerivAt (fun a ↦ log (a / √(1 + 2 * K * a ^ 2 * s))) _ a :=
    ((hasDerivAt_id' _).fun_div ((((((hasDerivAt_id' _).fun_pow 2).const_mul (2 * K)).mul_const s).const_add 1).sqrt (by positivity)) (by positivity)).log (by positivity)
  rw [hder.deriv]
  field_simp
  rw [Real.sq_sqrt (by positivity)]
  ring

end AugerDecayOfAnElectronHole
